import Mathlib

/-!
# Steps toward the Darrieus–Landau growth rate of a premixed flame

A premixed flame is a thin sheet advancing at constant speed into unburnt gas. Both gases are inviscid, each of constant density; gravity and sheet tension are absent. The flat flame rests at x=0, with flow along x. A small wrinkle x=A·exp(σt+iky) has amplitude A, wavenumber k and growth rate σ; disturbances vanish far away.

The unburnt density is rho, and sr is the unburnt-to-burnt density ratio. U is the burning speed, so burnt gas leaves at sr·U. In the tangential-velocity theorem, U is instead the base flow speed on either side, and dl scales the disturbance: dl·fy is the sheet's slope, and dl·u1, dl·v1 are the x and y velocity disturbances. The dimensionless growth rate is w=σ/(kU), and Quadr is the Darrieus–Landau polynomial (sr+1)·w²+2·sr·w−sr·(sr−1).
-/

open Real

namespace StepsTowardTheDarrieusLandauGrowth

/-- The normal momentum flux of the burnt gas, with density rho/sr and speed sr·U, exceeds that of the unburnt gas by rho·U²·(sr − 1). -/
theorem normal_momentum_flux_jump (U rho sr : ℝ) (hU : 0 < U) (hrho : 0 < rho) (hsr : 0 < sr) :
    rho / sr * (sr * U) ^ 2 - rho * U ^ 2 = rho * U ^ 2 * (sr - 1) := by
  field_simp

/-- The gas velocity component along the wrinkled sheet has derivative v1 + U·fy with respect to the disturbance scale dl at dl = 0. -/
theorem tangential_velocity_first_order (U fy u1 v1 : ℝ) (hU : 0 < U) (hne : √(1 + (0 * fy) ^ 2) ≠ 0) :
    deriv (fun dl ↦ ((U + dl * u1) * dl * fy + dl * v1) / √(1 + (dl * fy) ^ 2)) 0 = v1 + U * fy := by
  have hder : HasDerivAt (fun dl ↦ ((U + dl * u1) * dl * fy + dl * v1) / √(1 + (dl * fy) ^ 2)) _ 0 :=
    ((((((hasDerivAt_id' _).mul_const u1).const_add U).fun_mul (hasDerivAt_id' _)).mul_const fy).fun_add ((hasDerivAt_id' _).mul_const v1)).fun_div (((((hasDerivAt_id' _).mul_const fy).fun_pow 2).const_add 1).sqrt (by positivity)) (by positivity)
  rw [hder.deriv]
  simp
  ring

/-- For σ = w·k·U with w > 0, take the pressure disturbances rho·(σ²/(sr·k) + U·σ − k·(sr − 1)·U²)·A just behind the flame and −rho·(σ²/k + U·σ)·A just ahead of it. The first minus the second, multiplied by sr/(rho·k·U²·A), equals the Darrieus–Landau polynomial Quadr. -/
theorem scaled_pressure_difference_eq_darrieus_landau_polynomial (k U rho A w sr Quadr : ℝ) (hk : 0 < k) (hU : 0 < U) (hrho : 0 < rho) (hA : 0 < A)
    (hw : 0 < w) (hsr : 0 < sr)
    (eQuadr : Quadr = (sr + 1) * w ^ 2 + 2 * sr * w - sr * (sr - 1)) :
    (rho * ((w * k * U) ^ 2 / (sr * k) + U * (w * k * U) - k * (sr - 1) * U ^ 2) * A - (-rho) * ((w * k * U) ^ 2 / k + U * (w * k * U)) * A) * sr / (rho * k * U ^ 2 * A) = Quadr := by
  subst eQuadr
  field_simp
  ring

/-- The expression sr − 1 − 2w, a factor of the vorticity just behind the flame, equals (√sr − 1)² when w is replaced by √sr − 1. -/
theorem vorticity_factor_at_growth_bound_eq_square (sr : ℝ) (hsr : 0 < sr) :
    sr - 1 - 2 * (√sr - 1) = (√sr - 1) ^ 2 := by
  grind

end StepsTowardTheDarrieusLandauGrowth
